import Mathlib

/-!
# Laser-energy dispersion of the graphene D and 2D lines

Defective graphene is excited by a laser of photon energy en. Near the valley centres K and K′ the electron bands are ±hb·vv·k, where hb is the reduced Planck constant, vv the band velocity and k the length of the electron wave vector measured from the valley centre. With the photon wave vector neglected, the vertical transition gives k = en/(2·hb·vv). With the phonon energy also neglected, backscattering between the valleys requires a phonon displaced by q = 2k from a zone corner. The phonon's angular frequency is taken as w0 + sl·q, where w0 is its value at the zone corner and sl its slope with respect to q. The D line involves one such phonon and elastic scattering by a defect, the 2D line two phonons of equal frequency and opposite wave vector.
-/

open Real

namespace LaserEnergyDispersionOfTheGraphene

/-- For a phonon displaced by 2k from the zone corner, the derivative of the D-line angular frequency with respect to the laser photon energy is sl/(hb·vv). -/
theorem d_line_frequency_deriv_laser_energy (w0 sl hb vv en : ℝ) (hw0 : 0 < w0) (hsl : 0 < sl) (hhb : 0 < hb) (hvv : 0 < vv)
    (hen : 0 < en) :
    deriv (fun en ↦ w0 + sl * (2 * en / (2 * hb * vv))) en = sl / (hb * vv) := by
  have hder : HasDerivAt (fun en ↦ w0 + sl * (2 * en / (2 * hb * vv))) _ en :=
    ((((hasDerivAt_id' _).const_mul 2).div_const (2 * hb * vv)).const_mul sl).const_add w0
  rw [hder.deriv]
  ring

/-- For two phonons, each displaced by 2k from a zone corner, the derivative of the 2D-line angular frequency with respect to the laser photon energy is 2·sl/(hb·vv). -/
theorem two_d_line_frequency_deriv_laser_energy (w0 sl hb vv en : ℝ) (hw0 : 0 < w0) (hsl : 0 < sl) (hhb : 0 < hb) (hvv : 0 < vv)
    (hen : 0 < en) :
    deriv (fun en ↦ 2 * (w0 + sl * (2 * en / (2 * hb * vv)))) en = 2 * sl / (hb * vv) := by
  have hder : HasDerivAt (fun en ↦ 2 * (w0 + sl * (2 * en / (2 * hb * vv)))) _ en :=
    (((((hasDerivAt_id' _).const_mul 2).div_const (2 * hb * vv)).const_mul sl).const_add w0).const_mul 2
  rw [hder.deriv]
  ring

/-- If the phonon were displaced from the zone corner by k instead of the 2k needed for backscattering, the derivative of its angular frequency with respect to the laser photon energy would be sl/(2·hb·vv). -/
theorem phonon_frequency_deriv_if_displacement_were_k (w0 sl hb vv en : ℝ) (hw0 : 0 < w0) (hsl : 0 < sl) (hhb : 0 < hb) (hvv : 0 < vv)
    (hen : 0 < en) :
    deriv (fun en ↦ w0 + sl * (en / (2 * hb * vv))) en = sl / (2 * hb * vv) := by
  have hder : HasDerivAt (fun en ↦ w0 + sl * (en / (2 * hb * vv))) _ en :=
    (((hasDerivAt_id' _).div_const (2 * hb * vv)).const_mul sl).const_add w0
  rw [hder.deriv]
  ring

end LaserEnergyDispersionOfTheGraphene
